# Riccati decoupling in a unitarily rotated frame: solutions correspond when $U_{11}+U_{12}Y$ is invertible

## Two routes to a two-component Hamiltonian

In a finite orthonormal basis, a one-electron Dirac Hamiltonian is a block matrix $H$ acting on upper and lower components. A coupling matrix $X$, which gives the lower component as $X$ times the upper one, reduces the problem to two components. The Barysz–Sadlej–Snijders (BSS) scheme first applies a free-particle unitary transformation $U$, then seeks a coupling $Y$ for $G=U^\dagger HU$. Do the two routes describe the same decoupled states?

## The correspondence

The coupling $X$ decouples $H$ when it solves the Riccati equation
$$H_{21}+H_{22}X=X(H_{11}+H_{12}X),$$
and $Y$ decouples $G$ when it solves the same equation with $G$ for $H$. Suppose $U$ is unitary and $B=U_{11}+U_{12}Y$ is invertible, and set
$$X=(U_{21}+U_{22}Y)B^{-1}.$$
Then $Y$ solves the equation of $G$ if and only if $X$ solves that of $H$.

This is `rotated_riccati_iff`. The index types `m` and `n` label upper and lower components and may differ in size. `upperPart M Y` is $M_{11}+M_{12}Y$, `lowerPart M Y` is $M_{21}+M_{22}Y$, `IsDecoupling M Y` is the Riccati equation, and `originalCoupling U Y` is $X$. The hypotheses `hU` and `hB` are unitarity and invertibility of $B$. Physically, `hB` says that the states $(1,Y)$, once $U$ has carried them to the original frame, have linearly independent upper components.

$H$ is any complex matrix, and the free-particle form of $U$ is never used. A solution of the Riccati equation gives a subspace that $H$ maps into itself. For Hermitian $H$ the orthogonal complement is then invariant too; for other matrices it need not be. The theorem neither supplies a solution $Y$ nor selects the electronic one.

## Derivation by invariant subspaces

Write $S_Y$ for the block column $(1,Y)$. For any block matrix $M$,
$$MS_Y=\begin{pmatrix}M_{11}+M_{12}Y\\M_{21}+M_{22}Y\end{pmatrix}.$$
Hence $MS_Y=S_YK$ holds exactly when $K=M_{11}+M_{12}Y$ and $Y$ solves the Riccati equation of $M$. For $M=U$, the definition of $X$ gives $US_Y=S_XB$.

Now let $GS_Y=S_YK$ with $K=G_{11}+G_{12}Y$. Since $HU=UG$,
$$HS_X=HUS_YB^{-1}=UGS_YB^{-1}=US_YKB^{-1}=S_X\,BKB^{-1}.$$
So $X$ solves the equation of $H$, and $H_{11}+H_{12}X=BKB^{-1}$: the two-component Hamiltonians are similar and share their eigenvalues. In this form, before normalisation, they are in general not Hermitian, even when $H$ is.

For the converse, $U^\dagger S_XB=S_Y$. Its upper block shows that the upper part of $U^\dagger S_X$ is $B^{-1}$. Its lower block shows that the lower part times $B$ is $Y$. Thus $U^\dagger$ carries $X$ back to $Y$, and since $H=UGU^\dagger$, the forward argument applies with $U^\dagger$ for $U$.

Finally, $S_X^\dagger S_X=1+X^\dagger X$, so unitarity gives
$$B^\dagger(1+X^\dagger X)B=(US_Y)^\dagger(US_Y)=1+Y^\dagger Y.$$
These metrics are used to normalise the columns $S_X$ and $S_Y$, which are orthonormal only when the coupling is zero.

## When $B$ is singular

Take
$$H=\begin{pmatrix}0&0\\1&0\end{pmatrix},\qquad U=\begin{pmatrix}0&1\\1&0\end{pmatrix},\qquad Y=0.$$
Then $G_{21}=G_{22}=0$, so $Y$ solves the rotated equation, but $B=0$. The equation of $H$ reads $1=0$ for every $X$. The rotation has sent the invariant direction to $(0,1)$, which has no upper component. This $H$ is not Hermitian. For a Hermitian $H$ the Riccati equation always has some solution, but when $B$ is singular no $X$ describes the states given by $Y$, because a combination of them has no upper component in the original frame.

## In a calculation

After solving for $Y$, a program can multiply $U$ by $(1,Y)$ and obtain $X$ from the linear system $XB=U_{21}+U_{22}Y$. The residual of the original Riccati equation then tests the frame change, up to rounding and the error left in $Y$. An ill-conditioned $B$ makes this step numerically delicate. In a non-orthogonal basis the overlap matrix enters the equations; orthonormalising the upper and lower basis sets first removes it.

## The Lean file

```lean
import Mathlib

open Matrix

namespace RotatedFrameRiccati

noncomputable section

variable {m n : Type*} [Fintype m] [Fintype n] [DecidableEq m]

/-- The upper component `M11 + M12 Y` of `M` acting on the block column `(1, Y)`. -/
def upperPart (M : Matrix (m ⊕ n) (m ⊕ n) ℂ) (Y : Matrix n m ℂ) : Matrix m m ℂ :=
  M.toBlocks₁₁ + M.toBlocks₁₂ * Y

/-- The lower component `M21 + M22 Y` of `M` acting on the block column `(1, Y)`. -/
def lowerPart (M : Matrix (m ⊕ n) (m ⊕ n) ℂ) (Y : Matrix n m ℂ) : Matrix n m ℂ :=
  M.toBlocks₂₁ + M.toBlocks₂₂ * Y

/-- The Riccati equation `M21 + M22 Y = Y (M11 + M12 Y)` for the coupling `Y` of the lower
to the upper components. -/
def IsDecoupling (M : Matrix (m ⊕ n) (m ⊕ n) ℂ) (Y : Matrix n m ℂ) : Prop :=
  lowerPart M Y = Y * upperPart M Y

/-- The block column `(1, Y)`: spinors whose lower component is `Y` times the upper one. -/
def spinor (Y : Matrix n m ℂ) : Matrix (m ⊕ n) m ℂ := fromRows 1 Y

/-- The coupling `X = (U21 + U22 Y) (U11 + U12 Y)⁻¹` in the original frame, for
`U11 + U12 Y` invertible. -/
def originalCoupling (U : Matrix (m ⊕ n) (m ⊕ n) ℂ) (Y : Matrix n m ℂ) : Matrix n m ℂ :=
  lowerPart U Y * (upperPart U Y)⁻¹

/-- A block matrix sends the column `(1, Y)` to its upper and lower parts. -/
theorem mul_spinor (M : Matrix (m ⊕ n) (m ⊕ n) ℂ) (Y : Matrix n m ℂ) :
    M * spinor Y = fromRows (upperPart M Y) (lowerPart M Y) := by
  ext i j
  rcases i with i | i <;>
    simp [spinor, upperPart, lowerPart, Matrix.mul_apply, Fintype.sum_sum_type,
      Matrix.one_apply, toBlocks₁₁, toBlocks₁₂, toBlocks₂₁, toBlocks₂₂]

/-- `H` acts on the column `(1, X)` as a matrix `K` from the right exactly when `X` solves the
Riccati equation of `H` and `K` is the two-component Hamiltonian `H11 + H12 X`. -/
theorem spinor_invariant_iff (H : Matrix (m ⊕ n) (m ⊕ n) ℂ) (X : Matrix n m ℂ)
    (K : Matrix m m ℂ) :
    H * spinor X = spinor X * K ↔ K = upperPart H X ∧ IsDecoupling H X := by
  rw [mul_spinor, spinor, fromRows_mul, Matrix.one_mul]
  constructor
  · intro h
    have h1 : upperPart H X = K := by
      simpa only [toRows₁_fromRows] using congrArg toRows₁ h
    have h2 : lowerPart H X = X * K := by
      simpa only [toRows₂_fromRows] using congrArg toRows₂ h
    exact ⟨h1.symm, by unfold IsDecoupling; rw [h2, h1]⟩
  · rintro ⟨rfl, h⟩
    unfold IsDecoupling at h
    rw [h]

/-- If `B = U11 + U12 Y` is invertible, `U` sends the column `(1, Y)` to `(1, X) B`, with `X`
the coupling in the original frame. -/
theorem mul_spinor_eq {U : Matrix (m ⊕ n) (m ⊕ n) ℂ} {Y : Matrix n m ℂ}
    (hB : IsUnit (upperPart U Y)) :
    U * spinor Y = spinor (originalCoupling U Y) * upperPart U Y := by
  have hd := (isUnit_iff_isUnit_det _).mp hB
  rw [mul_spinor, spinor, fromRows_mul, Matrix.one_mul, originalCoupling, Matrix.mul_assoc,
    nonsing_inv_mul _ hd, Matrix.mul_one]

variable [DecidableEq n]

/-- Let `U` be unitary, `B = U11 + U12 Y` invertible and `Y` a solution of the Riccati equation of
`G = U† H U`. Then `X = (U21 + U22 Y) B⁻¹` solves that of `H`, and the two-component Hamiltonians
are similar: `H11 + H12 X = B (G11 + G12 Y) B⁻¹`. -/
theorem effective_hamiltonian {H U : Matrix (m ⊕ n) (m ⊕ n) ℂ} {Y : Matrix n m ℂ}
    (hU : U ∈ unitaryGroup (m ⊕ n) ℂ) (hB : IsUnit (upperPart U Y))
    (hY : IsDecoupling (Uᴴ * H * U) Y) :
    IsDecoupling H (originalCoupling U Y) ∧
      upperPart H (originalCoupling U Y) =
        upperPart U Y * upperPart (Uᴴ * H * U) Y * (upperPart U Y)⁻¹ := by
  have hU' : U * Uᴴ = 1 := mem_unitaryGroup_iff.mp hU
  have hd := (isUnit_iff_isUnit_det _).mp hB
  have hs := mul_spinor_eq hB
  have hinv := (spinor_invariant_iff (Uᴴ * H * U) Y _).mpr ⟨rfl, hY⟩
  -- carry the invariant subspace of `G` over to `H`
  have key : H * spinor (originalCoupling U Y) = spinor (originalCoupling U Y) *
      (upperPart U Y * upperPart (Uᴴ * H * U) Y * (upperPart U Y)⁻¹) := by
    calc H * spinor (originalCoupling U Y)
        = H * (spinor (originalCoupling U Y) * upperPart U Y) * (upperPart U Y)⁻¹ := by
          rw [Matrix.mul_assoc, Matrix.mul_assoc, mul_nonsing_inv _ hd, Matrix.mul_one]
      _ = U * (Uᴴ * H * U * spinor Y) * (upperPart U Y)⁻¹ := by
          have h : U * (Uᴴ * H * U * spinor Y) = (U * Uᴴ) * (H * (U * spinor Y)) := by
            simp only [Matrix.mul_assoc]
          rw [← hs, h, hU', Matrix.one_mul]
      _ = _ := by
          rw [hinv, ← Matrix.mul_assoc U, hs]
          simp only [Matrix.mul_assoc]
  have h := (spinor_invariant_iff H _ _).mp key
  exact ⟨h.2, h.1.symm⟩

/-- For unitary `U` and invertible `B = U11 + U12 Y`, the inverse rotation `U†` takes
`X = (U21 + U22 Y) B⁻¹` back to `Y`, and its upper part on `(1, X)` is the inverse of `B`. -/
theorem back_transformation {U : Matrix (m ⊕ n) (m ⊕ n) ℂ} {Y : Matrix n m ℂ}
    (hU : U ∈ unitaryGroup (m ⊕ n) ℂ) (hB : IsUnit (upperPart U Y)) :
    upperPart Uᴴ (originalCoupling U Y) * upperPart U Y = 1 ∧
      originalCoupling Uᴴ (originalCoupling U Y) = Y := by
  have hU' : Uᴴ * U = 1 := mem_unitaryGroup_iff'.mp hU
  have h : Uᴴ * spinor (originalCoupling U Y) * upperPart U Y = spinor Y := by
    rw [Matrix.mul_assoc, ← mul_spinor_eq hB, ← Matrix.mul_assoc, hU', Matrix.one_mul]
  rw [mul_spinor, spinor, fromRows_mul] at h
  have h1 : upperPart Uᴴ (originalCoupling U Y) * upperPart U Y = 1 := by
    simpa only [toRows₁_fromRows] using congrArg toRows₁ h
  have h2 : lowerPart Uᴴ (originalCoupling U Y) * upperPart U Y = Y := by
    simpa only [toRows₂_fromRows] using congrArg toRows₂ h
  refine ⟨h1, ?_⟩
  rw [originalCoupling, inv_eq_right_inv h1, h2]

/-- For unitary `U` and invertible `U11 + U12 Y`, the coupling `Y` solves the Riccati equation of
`U† H U` if and only if `X = (U21 + U22 Y) (U11 + U12 Y)⁻¹` solves the Riccati equation of `H`. -/
theorem rotated_riccati_iff {H U : Matrix (m ⊕ n) (m ⊕ n) ℂ} {Y : Matrix n m ℂ}
    (hU : U ∈ unitaryGroup (m ⊕ n) ℂ) (hB : IsUnit (upperPart U Y)) :
    IsDecoupling (Uᴴ * H * U) Y ↔ IsDecoupling H (originalCoupling U Y) := by
  refine ⟨fun h => (effective_hamiltonian hU hB h).1, fun h => ?_⟩
  -- the converse is the forward direction for the inverse rotation
  have hU' : U * Uᴴ = 1 := mem_unitaryGroup_iff.mp hU
  obtain ⟨h1, h2⟩ := back_transformation hU hB
  have hu : IsUnit (upperPart Uᴴ (originalCoupling U Y)) :=
    (isUnit_iff_isUnit_det _).mpr (isUnit_det_of_right_inverse h1)
  have hV : Uᴴ ∈ unitaryGroup (m ⊕ n) ℂ := by
    rw [mem_unitaryGroup_iff', star_eq_conjTranspose, conjTranspose_conjTranspose]
    exact hU'
  have hH : (Uᴴ)ᴴ * (Uᴴ * H * U) * Uᴴ = H := by
    have e : U * (Uᴴ * H * U) * Uᴴ = (U * Uᴴ) * H * (U * Uᴴ) := by
      simp only [Matrix.mul_assoc]
    rw [conjTranspose_conjTranspose, e, hU', Matrix.one_mul, Matrix.mul_one]
  have h3 := (effective_hamiltonian (H := Uᴴ * H * U) hV hu (by rw [hH]; exact h)).1
  rwa [h2] at h3

/-- For unitary `U` and invertible `B = U11 + U12 Y`, the normalisation metrics of the two frames
are related by `B† (1 + X† X) B = 1 + Y† Y`, where `X = (U21 + U22 Y) B⁻¹`. -/
theorem metric_transformation {U : Matrix (m ⊕ n) (m ⊕ n) ℂ} {Y : Matrix n m ℂ}
    (hU : U ∈ unitaryGroup (m ⊕ n) ℂ) (hB : IsUnit (upperPart U Y)) :
    (upperPart U Y)ᴴ * (1 + (originalCoupling U Y)ᴴ * originalCoupling U Y) * upperPart U Y
      = 1 + Yᴴ * Y := by
  have hU' : Uᴴ * U = 1 := mem_unitaryGroup_iff'.mp hU
  have hn : ∀ Z : Matrix n m ℂ, (spinor Z)ᴴ * spinor Z = 1 + Zᴴ * Z := by
    intro Z
    rw [spinor, conjTranspose_fromRows_eq_fromCols_conjTranspose, fromCols_mul_fromRows,
      conjTranspose_one, Matrix.one_mul]
  rw [← hn (originalCoupling U Y), ← hn Y]
  calc _ = (spinor (originalCoupling U Y) * upperPart U Y)ᴴ *
        (spinor (originalCoupling U Y) * upperPart U Y) := by
        rw [conjTranspose_mul]
        simp only [Matrix.mul_assoc]
    _ = (spinor Y)ᴴ * ((Uᴴ * U) * spinor Y) := by
        rw [← mul_spinor_eq hB, conjTranspose_mul]
        simp only [Matrix.mul_assoc]
    _ = _ := by rw [hU', Matrix.one_mul]

/-- The Hermitian matrix with rows `(7, 24)` and `(24, -7)`, a real rotation `U` and `Y = 24/7`
meet the hypotheses: `U` is unitary, `U11 + U12 Y` is invertible, and `Y` solves the Riccati
equation of `U† H U`. -/
theorem rotated_riccati_witness :
    let H : Matrix (Fin 1 ⊕ Fin 1) (Fin 1 ⊕ Fin 1) ℂ :=
      fromBlocks !![7] !![24] !![24] !![-7]
    let U : Matrix (Fin 1 ⊕ Fin 1) (Fin 1 ⊕ Fin 1) ℂ :=
      fromBlocks !![4 / 5] !![3 / 5] !![-(3 / 5)] !![4 / 5]
    U ∈ unitaryGroup (Fin 1 ⊕ Fin 1) ℂ ∧ IsUnit (upperPart U !![24 / 7]) ∧
      IsDecoupling (Uᴴ * H * U) !![24 / 7] := by
  intro H U
  refine ⟨?_, ?_, ?_⟩
  · -- the entries of `U` are real
    have h3 : (starRingEnd ℂ) 3 = 3 := map_ofNat _ 3
    have h4 : (starRingEnd ℂ) 4 = 4 := map_ofNat _ 4
    have h5 : (starRingEnd ℂ) 5 = 5 := map_ofNat _ 5
    have hlr : ∀ a b : Fin 1, (Sum.inl a : Fin 1 ⊕ Fin 1) ≠ Sum.inr b := by
      intro a b h
      cases h
    have hrl : ∀ a b : Fin 1, (Sum.inr a : Fin 1 ⊕ Fin 1) ≠ Sum.inl b := by
      intro a b h
      cases h
    rw [mem_unitaryGroup_iff', star_eq_conjTranspose]
    ext i j
    rcases i with i | i <;> rcases j with j | j <;> fin_cases i <;> fin_cases j <;>
      norm_num [U, Matrix.mul_apply, Fintype.sum_sum_type, Matrix.one_apply, h3, h4, h5,
        hlr, hrl]
  · rw [isUnit_iff_isUnit_det, det_fin_one, isUnit_iff_ne_zero]
    norm_num [U, upperPart, Matrix.mul_apply]
  · unfold IsDecoupling
    ext i j
    fin_cases i
    fin_cases j
    norm_num [H, U, upperPart, lowerPart, fromBlocks_conjTranspose, fromBlocks_multiply,
      Matrix.mul_apply]

/-- Invertibility of `U11 + U12 Y` cannot be dropped: for the unitary `U` that swaps the two
components and a suitable `H`, `Y = 0` solves the Riccati equation of `U† H U`, while that of
`H` has no solution. -/
theorem singular_counterexample :
    let H : Matrix (Fin 1 ⊕ Fin 1) (Fin 1 ⊕ Fin 1) ℂ := fromBlocks 0 0 1 0
    let U : Matrix (Fin 1 ⊕ Fin 1) (Fin 1 ⊕ Fin 1) ℂ := fromBlocks 0 1 1 0
    U ∈ unitaryGroup (Fin 1 ⊕ Fin 1) ℂ ∧ IsDecoupling (Uᴴ * H * U) 0 ∧
      ∀ X, ¬ IsDecoupling H X := by
  intro H U
  refine ⟨?_, ?_, fun X => ?_⟩
  · rw [mem_unitaryGroup_iff', star_eq_conjTranspose]
    simp [U, fromBlocks_conjTranspose, fromBlocks_multiply]
  · simp [H, U, IsDecoupling, upperPart, lowerPart, fromBlocks_conjTranspose,
      fromBlocks_multiply]
  · simp [H, IsDecoupling, upperPart, lowerPart]

end

end RotatedFrameRiccati
```

```lean
#print axioms RotatedFrameRiccati.rotated_riccati_iff
#print axioms RotatedFrameRiccati.metric_transformation
#print axioms RotatedFrameRiccati.singular_counterexample
```

```
'RotatedFrameRiccati.rotated_riccati_iff' depends on axioms: [propext, Classical.choice, Quot.sound]
'RotatedFrameRiccati.metric_transformation' depends on axioms: [propext, Classical.choice, Quot.sound]
'RotatedFrameRiccati.singular_counterexample' depends on axioms: [propext, Classical.choice, Quot.sound]
```

## The proof in Lean

`mul_spinor` computes $MS_Y$ entry by entry. `spinor_invariant_iff` compares upper and lower rows to turn the Riccati equation into invariance, and `mul_spinor_eq` is $US_Y=S_XB$.

In `effective_hamiltonian`, the `calc` block inserts $BB^{-1}$, replaces $HU$ by $UG$, and uses invariance under $G$. `back_transformation` reads off the two blocks of $U^\dagger S_XB=S_Y$; `rotated_riccati_iff` uses it to apply the forward direction to $U^\dagger$. `metric_transformation` is the norm calculation above.

`rotated_riccati_witness` checks a Hermitian example with $Y=24/7$. There $B=20/7$ and $X=3/4$; the normalised columns are $(7/25,24/25)$ in the rotated frame and $(4/5,3/5)$ in the original one, both with eigenvalue $25$. `singular_counterexample` verifies the singular case by simplifying the blocks.
